import Mathlib

/-!
# Second-layer nucleation on a circular island: adatom density, nucleation rate and inferred edge length

Atoms land on a circular island of radius Rs at rate Fs per area and diffuse with coefficient Ds. The edge length ls is defined by −n′(Rs) = n(Rs)/ls, where n(r) is the adatom density at distance r from the centre. Atoms arrive at the island at total rate lm, and ts is their mean residence time without nucleation. For the nucleation rate, ls ≫ Rs is assumed, and two adatoms present together form a stable dimer at once, after which the island is cleared.

In one run, m nucleations are counted in time tt. In an independent run, atoms are removed on reaching the edge, and their mean residence time is t0 with standard error s0. The inferred diffusion coefficient is Dx = Rs²/(8 t0), and the inferred edge length is lx = m/(4π² Fs² Rs³ t0 tt).
-/

open Real

namespace SecondLayerNucleationOnACircular

/-- The adatom density n(r) = Fs(Rs² − r² + 2 Rs ls)/(4 Ds) satisfies the edge condition −n′(Rs) = n(Rs)/ls. -/
theorem adatom_density_satisfies_edge_condition (Rs ls Ds Fs : ℝ) (hRs : 0 < Rs) (hls : 0 < ls) (hDs : 0 < Ds) (hFs : 0 < Fs) :
    -deriv (fun r ↦ Fs * (Rs ^ 2 - r ^ 2 + 2 * Rs * ls) / (4 * Ds)) Rs = Fs * (Rs ^ 2 - Rs ^ 2 + 2 * Rs * ls) / (4 * Ds) / ls := by
  have hder : HasDerivAt (fun r ↦ Fs * (Rs ^ 2 - r ^ 2 + 2 * Rs * ls) / (4 * Ds)) _ Rs :=
    (((((hasDerivAt_id' _).fun_pow 2).const_sub (Rs ^ 2)).add_const (2 * Rs * ls)).const_mul Fs).div_const (4 * Ds)
  rw [hder.deriv]
  field_simp
  ring

/-- The nucleation probability per cycle, lm ts/(1 + lm ts), divided by the mean cycle duration, 1/lm + ts/(1 + lm ts), equals lm² ts/(1 + 2 lm ts). -/
theorem nucleation_probability_div_mean_cycle_time (lm ts : ℝ) (hlm : 0 < lm) (hts : 0 < ts) :
    lm * ts / (1 + lm * ts) / (1 / lm + ts / (1 + lm * ts)) = lm ^ 2 * ts / (1 + 2 * lm * ts) := by
  field_simp
  ring

/-- The mean-field nucleation rate π Fs² Rs⁴ ls²/(4 Ds), divided by the rate π² Fs² Rs⁵ ls/(2 Ds) for ls ≫ Rs and rare nucleation, equals ls/(2π Rs). -/
theorem mean_field_rate_div_nucleation_rate (Rs ls Ds Fs : ℝ) (hRs : 0 < Rs) (hls : 0 < ls) (hDs : 0 < Ds) (hFs : 0 < Fs) :
    π * Fs ^ 2 * Rs ^ 4 * ls ^ 2 / (4 * Ds) / (π ^ 2 * Fs ^ 2 * Rs ^ 5 * ls / (2 * Ds)) = ls / (2 * π * Rs) := by
  field_simp
  ring

/-- The first-order covariance of the inferred edge length and diffusion coefficient, the product of their derivatives with respect to t0 times s0², equals (s0/t0)² when divided by lx Dx. -/
theorem relative_covariance_of_inferred_edge_length_and_diffusion (Rs Fs m t0 tt s0 Dx lx : ℝ) (hRs : 0 < Rs) (hFs : 0 < Fs) (hm : 0 < m) (ht0 : 0 < t0)
    (htt : 0 < tt) (hs0 : 0 < s0) (eDx : Dx = Rs ^ 2 / (8 * t0))
    (elx : lx = m / (4 * π ^ 2 * Fs ^ 2 * Rs ^ 3 * t0 * tt)) :
    deriv (fun t0 ↦ m / (4 * π ^ 2 * Fs ^ 2 * Rs ^ 3 * t0 * tt)) t0 * deriv (fun t0 ↦ Rs ^ 2 / (8 * t0)) t0 * s0 ^ 2 / (lx * Dx) = s0 ^ 2 / t0 ^ 2 := by
  subst elx eDx
  have hder1 : HasDerivAt (fun t0 ↦ m / (4 * π ^ 2 * Fs ^ 2 * Rs ^ 3 * t0 * tt)) _ t0 :=
    (hasDerivAt_const _ m).fun_div (((hasDerivAt_id' _).const_mul (4 * π ^ 2 * Fs ^ 2 * Rs ^ 3)).mul_const tt) (by positivity)
  have hder2 : HasDerivAt (fun t0 ↦ Rs ^ 2 / (8 * t0)) _ t0 :=
    (hasDerivAt_const _ (Rs ^ 2)).fun_div ((hasDerivAt_id' _).const_mul 8) (by positivity)
  rw [hder1.deriv, hder2.deriv]
  field_simp
  ring

end SecondLayerNucleationOnACircular
